import Mathlib

/-!
# Ion sputtering at oblique incidence: recession speed and yield exponent

An ion beam strikes a plane surface at an angle θ from the surface normal. Each ion deposits its energy in a Gaussian ellipsoid around the beam axis, with mean depth A, longitudinal standard deviation S and transverse standard deviation B. The number of atoms emitted per unit area is proportional to the energy density at the surface, with the same factor at every angle.

With P = A/S and X = (B/S)² tan²θ, the speed at which the surface recedes along its normal, relative to normal incidence, is exp(P²X/(2(1 + X)))/√(1 + X). Near normal incidence, the sputter yield per ion relative to its value at θ = 0 behaves as (cos θ)^(−f), with f = 1 + (B²/S²)(A²/S² − 1).
-/

open Real

namespace IonSputteringAtObliqueIncidenceRecession

/-- At normal incidence (X = 0), the derivative of the relative recession speed with respect to X is (P² − 1)/2. -/
theorem deriv_relative_recession_speed_at_normal_incidence (P : ℝ) (hP : 0 < P) (hne : √(1 + 0) ≠ 0) :
    deriv (fun X ↦ exp (P ^ 2 * X / (2 * (1 + X))) / √(1 + X)) 0 = (P ^ 2 - 1) / 2 := by
  have hder : HasDerivAt (fun X ↦ exp (P ^ 2 * X / (2 * (1 + X))) / √(1 + X)) _ 0 :=
    (((hasDerivAt_id' _).const_mul (P ^ 2)).fun_div (((hasDerivAt_id' _).const_add 1).const_mul 2) (by positivity)).exp.fun_div (((hasDerivAt_id' _).const_add 1).sqrt (by positivity)) (by positivity)
  rw [hder.deriv]
  simp
  ring

/-- The longitudinal width S times the derivative of the yield exponent f with respect to S, at fixed A and B, equals 2(B²/S²)(1 − 2A²/S²). -/
theorem yield_exponent_log_sensitivity_to_longitudinal_width (A S B : ℝ) (hA : 0 < A) (hS : 0 < S) (hB : 0 < B) :
    S * deriv (fun S ↦ 1 + B ^ 2 / S ^ 2 * (A ^ 2 / S ^ 2 - 1)) S = 2 * B ^ 2 / S ^ 2 * (1 - 2 * A ^ 2 / S ^ 2) := by
  have hder : HasDerivAt (fun S ↦ 1 + B ^ 2 / S ^ 2 * (A ^ 2 / S ^ 2 - 1)) _ S :=
    (((hasDerivAt_const _ (B ^ 2)).fun_div ((hasDerivAt_id' _).fun_pow 2) (by positivity)).fun_mul (((hasDerivAt_const _ (A ^ 2)).fun_div ((hasDerivAt_id' _).fun_pow 2) (by positivity)).sub_const 1)).const_add 1
  rw [hder.deriv]
  field_simp
  ring

end IonSputteringAtObliqueIncidenceRecession
